import Mathlib

/-!
# The bounce of the cubic well: barrier, action and fluctuation operator

A particle of mass m moves in V(x) = m·w²·x²·(1 − x/x0)/2, with angular well frequency w and zero-energy turning point x0. The theorems check single steps, taking the following as given. In imaginary time t, measured from the turning point, the bounce is x0·sech²z, where z = w·t/2. Its Euclidean action is B = 8·m·w·x0²/15. Its fluctuation operator is (w²/4)(L₃ + 4), where Lₗ = −d²/dz² − ℓ(ℓ + 1)·sech²z. The raising operators are Aₗ† = −d/dz + ℓ·tanh z.

For a spectral parameter k > 0, the function f = A₃†A₂†A₁†exp(kz) solves (L₃ + k²)f = 0. It equals P(tanh z)·exp(kz), with P(y) = 15y³ − 15ky² + (6k² − 9)y − k³ + 4k. By the Gel'fand–Yaglom theorem, P(1)/P(−1) is the ratio det(L₃ + k²)/det(L₀ + k²); Dk denotes its factored form.
-/

open Real

namespace TheBounceOfTheCubicWell

/-- At the barrier top x = 2·x0/3, the cubic potential has the value V_b = 2·m·w²·x0²/27. -/
theorem cubic_potential_at_barrier_top (m w x0 : ℝ) (hm : 0 < m) (hw : 0 < w) (hx0 : 0 < x0) :
    m * w ^ 2 * (2 * x0 / 3) ^ 2 / 2 * (1 - 2 * x0 / 3 / x0) = 2 * m * w ^ 2 * x0 ^ 2 / 27 := by
  field_simp
  ring

/-- The derivative of the bounce x0·sech²(w·t/2) with respect to imaginary time t is −w·x0·sech²(w·t/2)·tanh(w·t/2). -/
theorem bounce_velocity (w x0 t : ℝ) (hw : 0 < w) (hx0 : 0 < x0) :
    deriv (fun t ↦ x0 / (cosh (w * t / 2)) ^ 2) t = (-w) * x0 * tanh (w * t / 2) / (cosh (w * t / 2)) ^ 2 := by
  have hder : HasDerivAt (fun t ↦ x0 / (cosh (w * t / 2)) ^ 2) _ t :=
    (hasDerivAt_const _ x0).fun_div ((((hasDerivAt_id' _).const_mul w).div_const 2).cosh.fun_pow 2) (by positivity)
  rw [hder.deriv]
  simp only [Real.sinh_eq, Real.cosh_eq, Real.tanh_eq_sinh_div_cosh]
  field_simp
  ring

/-- With the barrier height V_b = V(2·x0/3), the two expressions 36·V_b/(5·w) and 8·m·w·x0²/15 for the bounce action are equal. -/
theorem bounce_action_expressions_agree (m w x0 : ℝ) (hm : 0 < m) (hw : 0 < w) (hx0 : 0 < x0) :
    36 * (m * w ^ 2 * (2 * x0 / 3) ^ 2 / 2 * (1 - 2 * x0 / 3 / x0)) / (5 * w) = 8 * m * w * x0 ^ 2 / 15 := by
  field_simp
  ring

/-- The raising operator A₃† = −d/dz + 3·tanh z maps sech²z to 5·sech²z·tanh z. -/
theorem raising_operator_three_on_sech_squared (z : ℝ) :
    (-deriv (fun z ↦ 1 / (cosh z) ^ 2) z) + 3 * tanh z / (cosh z) ^ 2 = 5 * tanh z / (cosh z) ^ 2 := by
  have hder : HasDerivAt (fun z ↦ 1 / (cosh z) ^ 2) _ z :=
    (hasDerivAt_const _ 1).fun_div ((hasDerivAt_id' _).cosh.fun_pow 2) (by positivity)
  rw [hder.deriv]
  simp only [Real.sinh_eq, Real.cosh_eq, Real.tanh_eq_sinh_div_cosh]
  field_simp
  ring

/-- The raising operator A₂† = −d/dz + 2·tanh z maps sech z to 3·sech z·tanh z. -/
theorem raising_operator_two_on_sech (z : ℝ) :
    (-deriv (fun z ↦ 1 / cosh z) z) + 2 * tanh z / cosh z = 3 * tanh z / cosh z := by
  have hder : HasDerivAt (fun z ↦ 1 / cosh z) _ z :=
    (hasDerivAt_const _ 1).fun_div (hasDerivAt_id' _).cosh (by positivity)
  rw [hder.deriv]
  simp only [Real.sinh_eq, Real.cosh_eq, Real.tanh_eq_sinh_div_cosh]
  field_simp
  ring

/-- For k > 0 and P(−1) ≠ 0, the quotient P(1)/P(−1) equals Dk = (k − 1)(k − 2)(k − 3)/((k + 1)(k + 2)(k + 3)). -/
theorem gelfand_yaglom_quotient_factored (k Dk : ℝ) (hk : 0 < k)
    (hne : 15 * (-1) ^ 3 - 15 * k * (-1) ^ 2 + (6 * k ^ 2 - 9) * (-1) - k ^ 3 + 4 * k ≠ 0)
    (eDk : Dk = (k - 1) * (k - 2) * (k - 3) / ((k + 1) * (k + 2) * (k + 3))) :
    (15 * 1 ^ 3 - 15 * k * 1 ^ 2 + (6 * k ^ 2 - 9) * 1 - k ^ 3 + 4 * k) / (15 * (-1) ^ 3 - 15 * k * (-1) ^ 2 + (6 * k ^ 2 - 9) * (-1) - k ^ 3 + 4 * k) = Dk := by
  subst eDk
  grind

end TheBounceOfTheCubicWell
